import Mathlib

/-!
# Electronic heat conduction in a metal at zero charge current

A metal rail lies along a principal axis of its conductivity, without a magnetic field, and its electrons scatter elastically. F is the electrochemical field, G the temperature gradient, Ts the absolute temperature and −ee the electron charge. K0, K1 and K2 are the integrals over energy E of Σ(E)(E − μ)ⁿ(−∂f/∂E) for n = 0, 1, 2, with conductivity function Σ, chemical potential μ and Fermi function f. The charge current is K0·F + K1·G/(ee·Ts), and the heat current carried by electrons is −K1·F/ee − K2·G/(ee²·Ts).

For the temperature dependence, t is the temperature divided by a reference temperature, and p is the share of the scattering rate at the reference temperature that grows in proportion to temperature; the rest is constant. The electrical conductivity is inversely proportional to the total rate, and the electronic thermal conductivity is proportional to electrical conductivity times temperature.
-/

open Real

namespace ElectronicHeatConductionInAMetal

/-- The charge current vanishes when the electrochemical field is F = −K1·G/(ee·Ts·K0). -/
theorem charge_current_eq_zero (K0 K1 G Ts ee F : ℝ) (hK0 : 0 < K0) (hK1 : 0 < K1) (hG : 0 < G) (hTs : 0 < Ts)
    (hee : 0 < ee) (eF : F = (-K1) * G / (ee * Ts * K0)) :
    K0 * F + K1 * G / (ee * Ts) = 0 := by
  subst eF
  field_simp
  ring

/-- With the field that makes the charge current vanish, the heat current is −(K2 − K1²/K0)/(ee²·Ts) times the temperature gradient. -/
theorem heat_current_at_zero_charge_current (K0 K1 K2 G Ts ee F : ℝ) (hK0 : 0 < K0) (hK1 : 0 < K1) (hK2 : 0 < K2) (hG : 0 < G)
    (hTs : 0 < Ts) (hee : 0 < ee) (eF : F = (-K1) * G / (ee * Ts * K0)) :
    (-K1) * F / ee - K2 * G / (ee ^ 2 * Ts) = (-(K2 - K1 ^ 2 / K0)) / (ee ^ 2 * Ts) * G := by
  subst eF
  ring

/-- The electronic thermal conductivity relative to its reference value, t/(1 + p(t − 1)), has the derivative 1 − p with respect to t at t = 1. -/
theorem deriv_relative_thermal_conductivity_at_reference (p : ℝ) (hp : 0 < p) (hne : 1 + p * (1 - 1) ≠ 0) :
    deriv (fun t ↦ t / (1 + p * (t - 1))) 1 = 1 - p := by
  have hder : HasDerivAt (fun t ↦ t / (1 + p * (t - 1))) _ 1 :=
    (hasDerivAt_id' _).fun_div ((((hasDerivAt_id' _).sub_const 1).const_mul p).const_add 1) (by positivity)
  rw [hder.deriv]
  ring

end ElectronicHeatConductionInAMetal
